import Mathlib

/-!
# Linearisation error and energy window of the LAPW radial function

In the LAPW method, the radial function inside a sphere of radius S (spherical, energy-independent potential) is φ = u+ωu̇, where u is the normalised solution at energy E_l and u̇ its energy derivative. φ's Rayleigh quotient is E_l+ω/(1+ω²N), with Ns = N = ⟨u̇|u̇⟩. Both omS and ws denote ω; uS = u(S), vS = u̇(S). Da and Db are the logarithmic derivatives S·f′(S)/f(S) of u and u̇ (′ = d/dr); Dd is the prescribed one, that of the exact solution at energy E_l+ε; x = ε.

The other eigenfunctions χₙ with logarithmic derivative Da have energies E_l+Δₙ; dl = Δₙ, tₙ = χₙ(S)/u(S). Summing over them, ms = m₁ = Σtₙ²/Δₙ, N = Σtₙ²/Δₙ², FS = F = Σtₙ²/[Δₙ(Δₙ−ε)], Gs = G = Σtₙ²/[Δₙ²(Δₙ−ε)]. Finally, qS = q = 1−ε²F, and gS = g = S·u(S)²(Dd−Da) is the boundary perturbation's strength. Denominators are assumed nonzero.
-/

open Real

namespace LinearisationErrorAndEnergyWindowOf

/-- For positive u(S), u̇(S), Da, Db and Dd, the choice ω = −[u(S)/u̇(S)](Dd − Da)/(Dd − Db) makes the logarithmic derivative of φ = u + ωu̇ at the surface equal to Dd. -/
theorem mixing_coefficient_gives_prescribed_log_derivative (uS vS Da Db Dd omS : ℝ) (huS : 0 < uS) (hvS : 0 < vS) (hDa : 0 < Da) (hDb : 0 < Db)
    (hDd : 0 < Dd) (hne : Dd - Db ≠ 0) (hne1 : uS + omS * vS ≠ 0)
    (eomS : omS = (-(uS / vS)) * (Dd - Da) / (Dd - Db)) :
    (Da * uS + omS * Db * vS) / (uS + omS * vS) = Dd := by
  subst eomS
  grind

/-- For positive m₁ and ω, the matching condition g = −ω/(1 − ωm₁) implies m₁ − 1/g = 1/ω. -/
theorem matching_condition_in_reciprocal_form (ms ws gS : ℝ) (hms : 0 < ms) (hws : 0 < ws) (hne : 1 - ws * ms ≠ 0) (hne1 : gS ≠ 0)
    (egS : gS = (-ws) / (1 - ws * ms)) :
    ms - 1 / gS = 1 / ws := by
  subst egS
  field_simp
  ring

/-- For positive m₁ and ω, the matching condition g = −ω/(1 − ωm₁) gives the mixing coefficient as ω = (1/m₁)·g/(g − 1/m₁). -/
theorem mixing_coefficient_from_perturbation_strength (ms ws gS : ℝ) (hms : 0 < ms) (hws : 0 < ws) (hne : 1 - ws * ms ≠ 0)
    (hne1 : gS - 1 / ms ≠ 0) (egS : gS = (-ws) / (1 - ws * ms)) :
    1 / ms * gS / (gS - 1 / ms) = ws := by
  subst egS
  grind

/-- For positive m₁ and ω with g = −ω/(1 − ωm₁), the expression ω²m₁ − g(1 − ωm₁)² for the energy quadratic form of φ, measured from E_l, equals ω. -/
theorem quadratic_form_equals_mixing_coefficient (ms ws gS : ℝ) (hms : 0 < ms) (hws : 0 < ws) (hne : 1 - ws * ms ≠ 0)
    (egS : gS = (-ws) / (1 - ws * ms)) :
    ws ^ 2 * ms - gS * (1 - ws * ms) ^ 2 = ws := by
  subst egS
  field_simp
  ring

/-- For positive ε, N and G, with F = N + εG and q = 1 − ε²F, the energy error ω/(1 + ω²N) − ε at ω = ε/q equals ε⁴(G − εF²)/(q² + ε²N). -/
theorem rayleigh_quotient_error_at_finite_energy_offset (x Ns Gs FS qS : ℝ) (hx : 0 < x) (hNs : 0 < Ns) (hGs : 0 < Gs)
    (hne : 1 + (x / qS) ^ 2 * Ns ≠ 0) (hne1 : qS ≠ 0) (hne2 : qS ^ 2 + x ^ 2 * Ns ≠ 0)
    (eFS : FS = Ns + x * Gs) (eqS : qS = 1 - x ^ 2 * FS) :
    x / qS / (1 + (x / qS) ^ 2 * Ns) - x = x ^ 4 * (Gs - x * FS ^ 2) / (qS ^ 2 + x ^ 2 * Ns) := by
  subst eqS eFS
  field_simp
  ring

end LinearisationErrorAndEnergyWindowOf
